import Mathlib

/-!
# Oxygen balance, pulse saturation and mass gain in ozone-based Pd atomic layer deposition

In palladium atomic layer deposition, each ozone pulse adds us oxygen atoms per area (net). Each adsorbing precursor deposits one Pd atom and removes nus oxygen atoms, until oxygen runs out or the steric limit, gst precursors per area, is reached. Growth per cycle G is us/nus (metal side, us < nus·gst) or gst (oxygen-rich side). Mass gain per area and cycle is G·ma + (us−nus·G)·mb, with atomic masses ma (Pd) and mb (O).

During a precursor pulse starting with reachable oxygen us, the adsorbed amount g is assumed to obey dg/dt = k(gst−g)(us−nus·g), with rate constant k. With y = g/gst, r = us/(nus·gst) and scaled time tau = k·nus·gst·t, this becomes dy/dtau = (1−y)(r−y); ysol is the closed-form expression for y.

In an alternative model, ozone refills the reachable oxygen to a fixed total ct > nus·gst in each of nn cycles, and leftover oxygen stays reachable.
-/

open Real

namespace OxygenBalancePulseSaturationAndMass

/-- If the first ozone pulse adds ct, each of the nn − 1 later ones adds nus·gst, and each of the nn precursor pulses removes nus·gst, the retained oxygen per area is ct − nus·gst, independent of nn. -/
theorem retained_oxygen_with_fixed_refill_independent_of_cycle_count (gst nus ct nn : ℝ) (hgst : 0 < gst) (hnus : 0 < nus) (hct : 0 < ct) (hnn : 0 < nn) :
    ct + (nn - 1) * nus * gst - nn * nus * gst = ct - nus * gst := by
  ring

/-- For positive r and tau, the relative coverage ysol = r·(exp((r − 1)·tau) − 1)/(r·exp((r − 1)·tau) − 1) satisfies dy/dtau = (1 − y)(r − y) wherever its denominator is nonzero. -/
theorem pulse_coverage_satisfies_rate_equation (r tau ysol : ℝ) (hr : 0 < r) (htau : 0 < tau) (hne : r * exp ((r - 1) * tau) - 1 ≠ 0)
    (eysol : ysol = r * (exp ((r - 1) * tau) - 1) / (r * exp ((r - 1) * tau) - 1)) :
    deriv (fun tau ↦ r * (exp ((r - 1) * tau) - 1) / (r * exp ((r - 1) * tau) - 1)) tau = (1 - ysol) * (r - ysol) := by
  subst eysol
  have hder : HasDerivAt (fun tau ↦ r * (exp ((r - 1) * tau) - 1) / (r * exp ((r - 1) * tau) - 1)) _ tau :=
    ((((hasDerivAt_id' _).const_mul (r - 1)).exp.sub_const 1).const_mul r).fun_div ((((hasDerivAt_id' _).const_mul (r - 1)).exp.const_mul r).sub_const 1) hne
  rw [hder.deriv]
  field_simp
  ring

/-- For positive tau, the relative coverage y = tau/(1 + tau) satisfies dy/dtau = (1 − y)², the rate equation at the crossover r = 1. -/
theorem crossover_coverage_satisfies_rate_equation (tau : ℝ) (htau : 0 < tau) :
    deriv (fun tau ↦ tau / (1 + tau)) tau = (1 - tau / (1 + tau)) ^ 2 := by
  have hder : HasDerivAt (fun tau ↦ tau / (1 + tau)) _ tau :=
    (hasDerivAt_id' _).fun_div ((hasDerivAt_id' _).const_add 1) (by positivity)
  rw [hder.deriv]
  field_simp
  ring

/-- With the oxygen-limited growth G = us/nus, the derivative of the mass gain per area and cycle with respect to the oxygen uptake us is ma/nus, the Pd atomic mass divided by the number of oxygen atoms removed per precursor. -/
theorem mass_gain_slope_on_metal_side (us nus ma mb : ℝ) (hus : 0 < us) (hnus : 0 < nus) (hma : 0 < ma) (hmb : 0 < mb) :
    deriv (fun us ↦ us / nus * ma + (us - nus * (us / nus)) * mb) us = ma / nus := by
  have hder : HasDerivAt (fun us ↦ us / nus * ma + (us - nus * (us / nus)) * mb) _ us :=
    (((hasDerivAt_id' _).div_const nus).mul_const ma).fun_add (((hasDerivAt_id' _).fun_sub (((hasDerivAt_id' _).div_const nus).const_mul nus)).mul_const mb)
  rw [hder.deriv]
  field_simp
  ring

/-- With the sterically limited growth G = gst, the derivative of the mass gain per area and cycle with respect to the oxygen uptake us is the oxygen atomic mass mb. -/
theorem mass_gain_slope_on_oxygen_rich_side (us gst nus ma mb : ℝ) (hus : 0 < us) (hgst : 0 < gst) (hnus : 0 < nus) (hma : 0 < ma)
    (hmb : 0 < mb) :
    deriv (fun us ↦ gst * ma + (us - nus * gst) * mb) us = mb := by
  have hder : HasDerivAt (fun us ↦ gst * ma + (us - nus * gst) * mb) _ us :=
    (((hasDerivAt_id' _).sub_const (nus * gst)).mul_const mb).const_add (gst * ma)
  rw [hder.deriv]
  ring

end OxygenBalancePulseSaturationAndMass
